import Mathlib

/-!
# Mean verify count and program time of a multilevel memory word line

The cells of a word line are programmed together by gate pulses whose amplitude rises by the voltage step d. From the second pulse on, each pulse raises the threshold voltage of an uninhibited cell by d. There are q programmed levels, with verify voltages spaced by s, and w is the natural program spread, the width of the threshold distribution of each level's cells after the first pulse. One pulse takes the time p, and one verify at one level takes the time v.

The first pulse lifts the fastest cell to or above the lowest verify voltage by an excess uniformly distributed between 0 and d. Averaged over this excess, the staircase has 1 + ((q − 1)s + w)/d pulses. Each level is verified only after pulses at which one of its cells can arrive, on average 1 + w/d times.
-/

open Real

namespace MeanVerifyCountAndProgramTime

/-- Verifying every level only after its possible arrival pulses, instead of all levels after every pulse, saves q(q − 1)s/d verifies on average. -/
theorem mean_verifies_saved_by_arrival_windows (s w d q : ℝ) (hs : 0 < s) (hw : 0 < w) (hd : 0 < d) (hq : 0 < q) :
    q * (1 + ((q - 1) * s + w) / d) - q * (1 + w / d) = q * (q - 1) * s / d := by
  ring

/-- The mean program time, pulses and verifies together, is the sum of a part p + qv that does not depend on the voltage step and a part inversely proportional to the step. -/
theorem mean_program_time_split_by_step_dependence (s w d p v q : ℝ) (hs : 0 < s) (hw : 0 < w) (hd : 0 < d) (hp : 0 < p) (hv : 0 < v)
    (hq : 0 < q) :
    (1 + ((q - 1) * s + w) / d) * p + q * (1 + w / d) * v = p + q * v + (((q - 1) * s + w) * p + q * w * v) / d := by
  ring

end MeanVerifyCountAndProgramTime
